import Mathlib

/-!
# Thickness dependence of the oxygen pressure threshold and free energy of a strained oxide film on silicon

An oxide film forms on rigid silicon in ideal oxygen at pressure p and temperature T. It is isotropic and linearly elastic, with biaxial modulus YY, equal biaxial stress ss, unstrained thickness hh and unstrained molar volume V. The net surface energy per area is gg (oxide surface plus interface minus bare surface). Both ss and gg are independent of thickness. PP is RT/V, and x is p/p₁, where unstressed bulk silicon and oxide coexist at pressure p₁.

The free energy per area relative to the bare surface is modelled as ΔG = gg + hh·ss²/YY − hh·PP·ln(x). It is negative above the threshold pressure p*, with p*/p₁ = exp(ll·uu + bb). Here uu is the inverse thickness 1/hh, ll is the length gg/PP, and bb is the stress term ss²/(PP·YY). All parameters are taken positive.
-/

open Real

namespace ThicknessDependenceOfTheOxygenPressure

/-- The derivative of the threshold ratio p*/p₁ = exp(ll·uu + bb) with respect to the inverse thickness uu, taken at the thick-film limit uu = 0, equals exp(bb)·ll. -/
theorem threshold_ratio_slope_in_inverse_thickness_at_thick_limit (ll bb : ℝ) (hll : 0 < ll) (hbb : 0 < bb) :
    deriv (fun uu ↦ exp (ll * uu + bb)) 0 = exp bb * ll := by
  have hder : HasDerivAt (fun uu ↦ exp (ll * uu + bb)) _ 0 :=
    (((hasDerivAt_id' _).const_mul ll).add_const bb).exp
  rw [hder.deriv]
  ring

/-- At fixed oxygen pressure and temperature, the derivative of the free energy per area ΔG with respect to the film thickness hh equals PP·(ss²/(PP·YY) − ln(x)). -/
theorem film_free_energy_derivative_in_thickness (x ss YY hh PP gg : ℝ) (hx : 0 < x) (hss : 0 < ss) (hYY : 0 < YY) (hhh : 0 < hh)
    (hPP : 0 < PP) (hgg : 0 < gg) :
    deriv (fun hh ↦ gg + hh * ss ^ 2 / YY - hh * PP * log x) hh = PP * (ss ^ 2 / (PP * YY) - log x) := by
  have hder : HasDerivAt (fun hh ↦ gg + hh * ss ^ 2 / YY - hh * PP * log x) _ hh :=
    ((((hasDerivAt_id' _).mul_const (ss ^ 2)).div_const YY).const_add gg).fun_sub (((hasDerivAt_id' _).mul_const PP).mul_const (log x))
  rw [hder.deriv]
  field_simp

end ThicknessDependenceOfTheOxygenPressure
